import Mathlib

/-!
# Current balance of a p-n-p-n device in a two-transistor model

A one-dimensional, isothermal p-n-p-n device in steady state, without gate current, is treated as a pnp and an npn transistor sharing the centre junction as collector. The bases are neutral and in low injection, with Shockley boundary conditions.

Jz is the current density, V₁ and V₂ the anode and cathode junctions' forward voltages, U the centre junction's reverse voltage, and V_T = kT/q. Then Xz = exp(V₁/V_T) − 1, z = exp(V₂/(2V_T)), and sc = 1 − exp(−U/V_T), taken positive (reverse bias). For the pnp and npn bases respectively, Ap, An denote (qDm₀/L)coth(W/L) and bp, bn denote 1/cosh(W/L), with width W and minority-carrier diffusivity D, diffusion length L and equilibrium density m₀. The emitter recombination current is zero at the anode and Jq(z − 1) at the cathode. Cnz is the npn collector current density, dz = bp + bn − 1, and zq = (1 − bp)Jq/(2·dz·An).
-/

open Real

namespace CurrentBalanceOfAPN

/-- With Xz fixed by the current balance at the anode junction, the pnp collector current density Ap(bp·Xz + sc) equals bp·Jz + Ap(1 − bp²)sc. -/
theorem pnp_collector_current_in_terms_of_total_current (sc Jq z Ap An bp bn Jz Xz : ℝ) (hsc : 0 < sc) (hJq : 0 < Jq) (hz : 0 < z) (hAp : 0 < Ap)
    (hAn : 0 < An) (hbp : 0 < bp) (hbn : 0 < bn)
    (eJz : Jz = An * (z ^ 2 - 1 + bn * sc) + Jq * (z - 1)) (eXz : Xz = Jz / Ap - bp * sc) :
    Ap * (bp * Xz + sc) = bp * Jz + Ap * (1 - bp ^ 2) * sc := by
  subst eXz eJz
  field_simp
  ring

/-- Given the current balances at both emitter junctions, the total current density minus the two collector current densities equals (1 − bp)Jq(z − 1) − dz·An(z² − 1) − B·sc, where B = Ap(1 − bp²) + An(1 − bn + bp·bn). -/
theorem total_current_minus_collector_currents (sc Jq z Ap An bp bn Cnz Jz Xz dz : ℝ) (hsc : 0 < sc) (hJq : 0 < Jq) (hz : 0 < z)
    (hAp : 0 < Ap) (hAn : 0 < An) (hbp : 0 < bp) (hbn : 0 < bn)
    (eCnz : Cnz = An * (bn * (z ^ 2 - 1) + sc))
    (eJz : Jz = An * (z ^ 2 - 1 + bn * sc) + Jq * (z - 1)) (eXz : Xz = Jz / Ap - bp * sc)
    (edz : dz = bp + bn - 1) :
    Jz - Ap * (bp * Xz + sc) - Cnz = (1 - bp) * Jq * (z - 1) - dz * An * (z ^ 2 - 1) - (Ap * (1 - bp ^ 2) + An * (1 - bn + bp * bn)) * sc := by
  subst edz eXz eJz eCnz
  field_simp
  ring

/-- For dz ≠ 0, the z-dependent part of the total current density minus the collector current densities, (1 − bp)Jq(z − 1) − dz·An(z² − 1), equals the completed square dz·An[(zq − 1)² − (z − zq)²]. -/
theorem current_balance_completed_square (Jq z An bp bn dz zq : ℝ) (hJq : 0 < Jq) (hz : 0 < z) (hAn : 0 < An) (hbp : 0 < bp)
    (hbn : 0 < bn) (hne : 2 * dz * An ≠ 0) (edz : dz = bp + bn - 1)
    (ezq : zq = (1 - bp) * Jq / (2 * dz * An)) :
    (1 - bp) * Jq * (z - 1) - dz * An * (z ^ 2 - 1) = dz * An * ((zq - 1) ^ 2 - (z - zq) ^ 2) := by
  subst ezq edz
  grind

end CurrentBalanceOfAPN
